import Mathlib

/-!
# Trimethylgallium decay and methyl density in a closed vessel

Trimethylgallium (TMGa) pyrolyses in a uniform, isothermal gas at fixed H₂ density. Initiation (rate constant q1) yields two methyls; CH₃ + H₂ gives H, which attacks TMGa and regenerates methyl; methyls recombine at event rate q4·r², with r the methyl density. A is the CH₃ + H₂ rate constant times the H₂ density. C is the TMGa density, C0 its initial value, tt time, and v = A/√(q1·q4·C0) the initial chain length.

With stationary radicals, u = C/C0 obeys du/dtt = −q1(u + v√u). The expression sq = (1 + v)exp(−q1·tt/2) − v represents √u while nonnegative.

For long chains with scarce, short-lived H atoms and nonstationary methyl, dC/dtt = −A·r and dr/dtt = 2q1·C − 2q4·r², so d(r²)/dC = 4(q4·r² − q1·C)/A. Ys is the proposed expression for r², and bs = A/(4q4) the density scale of the methyl lag.
-/

open Real

namespace TrimethylgalliumDecayAndMethylDensityIn

/-- With sq = (1 + v)exp(−q1·tt/2) − v, the time derivative of sq² equals −q1(sq² + v·sq). While sq is nonnegative, this is the stationary-radical rate law for the remaining TMGa fraction sq². -/
theorem stationary_radical_decay_satisfies_rate_law (q1 v tt sq : ℝ) (hq1 : 0 < q1) (hv : 0 < v) (htt : 0 < tt)
    (esq : sq = (1 + v) * exp ((-q1) * tt / 2) - v) :
    deriv (fun tt ↦ ((1 + v) * exp ((-q1) * tt / 2) - v) ^ 2) tt = (-q1) * (sq ^ 2 + v * sq) := by
  subst esq
  have hder : HasDerivAt (fun tt ↦ ((1 + v) * exp ((-q1) * tt / 2) - v) ^ 2) _ tt :=
    (((((hasDerivAt_id' _).const_mul (-q1)).div_const 2).exp.const_mul (1 + v)).sub_const v).fun_pow 2
  rw [hder.deriv]
  ring

/-- The expression Ys = (q1/q4)[C + bs − (C0 + bs)exp(−(C0 − C)/bs)] for the squared methyl density, with bs = A/(4q4), satisfies dYs/dC = 4(q4·Ys − q1·C)/A. -/
theorem squared_methyl_density_satisfies_long_chain_equation (C C0 A q1 q4 bs Ys : ℝ) (hC : 0 < C) (hC0 : 0 < C0) (hA : 0 < A) (hq1 : 0 < q1)
    (hq4 : 0 < q4) (ebs : bs = A / (4 * q4))
    (eYs : Ys = q1 / q4 * (C + bs - (C0 + bs) * exp ((-(C0 - C)) / bs))) :
    deriv (fun C ↦ q1 / q4 * (C + A / (4 * q4) - (C0 + A / (4 * q4)) * exp ((-(C0 - C)) / (A / (4 * q4))))) C = 4 * (q4 * Ys - q1 * C) / A := by
  subst eYs ebs
  have hder : HasDerivAt (fun C ↦ q1 / q4 * (C + A / (4 * q4) - (C0 + A / (4 * q4)) * exp ((-(C0 - C)) / (A / (4 * q4))))) _ C :=
    (((hasDerivAt_id' _).add_const (A / (4 * q4))).fun_sub ((((hasDerivAt_id' _).const_sub C0).fun_neg.div_const (A / (4 * q4))).exp.const_mul (C0 + A / (4 * q4)))).const_mul (q1 / q4)
  rw [hder.deriv]
  field_simp
  ring

/-- The expression for the squared methyl density is zero at the initial TMGa density C = C0, stated here with 1 added to both sides. -/
theorem squared_methyl_density_vanishes_initially (C0 A q1 q4 : ℝ) (hC0 : 0 < C0) (hA : 0 < A) (hq1 : 0 < q1) (hq4 : 0 < q4) :
    q1 / q4 * (C0 + A / (4 * q4) - (C0 + A / (4 * q4)) * exp ((-(C0 - C0)) / (A / (4 * q4)))) + 1 = 1 := by
  norm_num

end TrimethylgalliumDecayAndMethylDensityIn
